import Mathlib

/-!
# Shockley–Read–Hall recombination through one trap level

In a semiconductor, electrons and holes recombine through traps of uniform density N_t at a single energy level E_t. Electrons are captured by empty traps and emitted by filled ones; holes are captured by filled traps and emitted by empty ones. The electron and hole densities are n and p, and ft is the fraction of traps that hold an electron. The lifetimes are tn = 1/(c_n N_t) and tp = 1/(c_p N_t), with the capture coefficients c_n and c_p. Boltzmann statistics and detailed balance give the emission terms n1 = n_i exp((E_t − E_i)/kT) and p1 = n_i exp(−(E_t − E_i)/kT), where n_i is the intrinsic density, E_i the intrinsic level and kT the thermal energy. These emission terms are taken to keep their equilibrium values under bias. All rates are per volume.
-/

open Real

namespace ShockleyReadHallRecombinationThroughOne

/-- At the trap occupation ft = (tp·n + tn·p1) / (tp·(n + n1) + tn·(p + p1)), the net capture rate of electrons equals the net capture rate of holes. -/
theorem net_electron_capture_eq_net_hole_capture (n p n1 p1 tn tp ft : ℝ) (hn : 0 < n) (hp : 0 < p) (hn1 : 0 < n1) (hp1 : 0 < p1)
    (htn : 0 < tn) (htp : 0 < tp)
    (eft : ft = (tp * n + tn * p1) / (tp * (n + n1) + tn * (p + p1))) :
    (n * (1 - ft) - n1 * ft) / tn = (p * ft - p1 * (1 - ft)) / tp := by
  subst eft
  field_simp
  ring

/-- At the same trap occupation, the net capture rate of electrons equals the Shockley–Read–Hall expression (n·p − n1·p1) / (tp·(n + n1) + tn·(p + p1)). -/
theorem net_electron_capture_eq_shockley_read_hall_rate (n p n1 p1 tn tp ft : ℝ) (hn : 0 < n) (hp : 0 < p) (hn1 : 0 < n1) (hp1 : 0 < p1)
    (htn : 0 < tn) (htp : 0 < tp)
    (eft : ft = (tp * n + tn * p1) / (tp * (n + n1) + tn * (p + p1))) :
    (n * (1 - ft) - n1 * ft) / tn = (n * p - n1 * p1) / (tp * (n + n1) + tn * (p + p1)) := by
  subst eft
  field_simp
  ring

end ShockleyReadHallRecombinationThroughOne
